import Mathlib

/-!
# Dopant partition between silicon and a finite oxide layer: two algebraic steps

Semi-infinite silicon, uniformly doped to concentration C_b, lies under an initially undoped, static oxide of thickness w with a sealed outer face. The dopant obeys Fick's law with constant diffusivities D in silicon and D_o in oxide. At the interface the flux is continuous, and the silicon-side concentration C_i is m times the oxide-side concentration.

The symbol kk is κ = √(D_o/D)/m. The symbol z is exp(−2w√(p/D_o)), where p > 0 is the Laplace variable conjugate to time. The expression (1 − kk)/(1 + kk) is abbreviated ρ in the comments.

The Laplace-transformed interface conditions, taken as given here, yield p·C̄_i/C_b = 1/(1 + κ(1 − z)/(1 + z)), where C̄_i is the transform of C_i. The factor (1 − ρ)/κ arises when the dose leaving the silicon is divided by its value for an infinitely thick oxide.
-/

open Real

namespace DopantPartitionBetweenSiliconAndA

/-- For positive κ and z and nonzero denominators, the expression 1/(1 + κ(1 − z)/(1 + z)) for the normalized transform of the silicon-side interface concentration equals (1 + z)/((1 + κ)(1 + ρz)). -/
theorem sealed_oxide_interface_transform_rearranged (kk z : ℝ) (hkk : 0 < kk) (hz : 0 < z) (hne : 1 + kk * (1 - z) / (1 + z) ≠ 0)
    (hne1 : (1 + kk) * (1 + z * (1 - kk) / (1 + kk)) ≠ 0) :
    1 / (1 + kk * (1 - z) / (1 + z)) = (1 + z) / ((1 + kk) * (1 + z * (1 - kk) / (1 + kk))) := by
  field_simp
  ring

/-- For positive κ, the factor (1 − ρ)/κ in the finite-thickness correction to the transferred dose equals 1 + ρ, where ρ = (1 − κ)/(1 + κ). -/
theorem dose_correction_factor_eq_one_add_rho (kk : ℝ) (hkk : 0 < kk) :
    (1 - (1 - kk) / (1 + kk)) / kk = 1 + (1 - kk) / (1 + kk) := by
  field_simp
  ring

end DopantPartitionBetweenSiliconAndA
